import Mathlib

/-!
# An electron coupled to quantised light: forces, mean-field response and mode density

An electron of effective mass ms in a harmonic well of angular frequency w0 couples, in the dipole approximation and length gauge, to a light mode of angular frequency wc with strength lam. With x the electron's position along the polarisation and q the mode coordinate, the potential energy is ms·w0²·x²/2 + wc²·(q − lam·x/wc)²/2 + js·q/wc, where js is an external current variable. For oscillations at angular frequency w with js = 0, x denotes the amplitude of the mean displacement, and the mode equation gives the mode amplitude wc·lam·x/(wc² − w²).

In a large box of lossless, nondispersive dielectric with refractive index nr = √εᵣ, the number of modes per unit volume up to angular frequency nu, counting both polarisations, is taken as 2·(4π/3)·(nr·nu/cs)³/(2π)³, where cs is the vacuum speed of light. All variables are assumed positive.
-/

open Real

namespace AnElectronCoupledToQuantisedLight

/-- The force on the mode coordinate, minus the q-derivative of the mode's potential energy including the coupling and the external current term, is −wc²·q + wc·lam·x − js/wc. -/
theorem force_on_mode_coordinate (x q lam wc js : ℝ) (hx : 0 < x) (hq : 0 < q) (hlam : 0 < lam) (hwc : 0 < wc)
    (hjs : 0 < js) :
    -deriv (fun q ↦ wc ^ 2 * (q - lam * x / wc) ^ 2 / 2 + js * q / wc) q = (-wc ^ 2) * q + wc * lam * x - js / wc := by
  have hder : HasDerivAt (fun q ↦ wc ^ 2 * (q - lam * x / wc) ^ 2 / 2 + js * q / wc) _ q :=
    (((((hasDerivAt_id' _).sub_const (lam * x / wc)).fun_pow 2).const_mul (wc ^ 2)).div_const 2).fun_add (((hasDerivAt_id' _).const_mul js).div_const wc)
  rw [hder.deriv]
  grind

/-- The force on the electron, minus the x-derivative of the well and mode potential energies, is the restoring force −ms·w0²·x plus the force −lam·(lam·x − wc·q) exerted by the mode. -/
theorem force_on_electron (x q lam wc w0 ms : ℝ) (hx : 0 < x) (hq : 0 < q) (hlam : 0 < lam) (hwc : 0 < wc)
    (hw0 : 0 < w0) (hms : 0 < ms) :
    -deriv (fun x ↦ ms * w0 ^ 2 * x ^ 2 / 2 + wc ^ 2 * (q - lam * x / wc) ^ 2 / 2) x = (-ms) * w0 ^ 2 * x - lam * (lam * x - wc * q) := by
  have hder : HasDerivAt (fun x ↦ ms * w0 ^ 2 * x ^ 2 / 2 + wc ^ 2 * (q - lam * x / wc) ^ 2 / 2) _ x :=
    ((((hasDerivAt_id' _).fun_pow 2).const_mul (ms * w0 ^ 2)).div_const 2).fun_add (((((((hasDerivAt_id' _).const_mul lam).div_const wc).const_sub q).fun_pow 2).const_mul (wc ^ 2)).div_const 2)
  rw [hder.deriv]
  grind

/-- For w² ≠ wc², inserting the mode amplitude q = wc·lam·x/(wc² − w²) into lam·(lam·x − wc·q), the negative of the mode's mean force on the electron, gives lam²·x·w²/(w² − wc²). -/
theorem mean_field_force_with_mode_eliminated (x lam wc w : ℝ) (hx : 0 < x) (hlam : 0 < lam) (hwc : 0 < wc) (hw : 0 < w)
    (hne : wc ^ 2 - w ^ 2 ≠ 0) (hne1 : w ^ 2 - wc ^ 2 ≠ 0) :
    lam * (lam * x - wc * (wc * lam * x / (wc ^ 2 - w ^ 2))) = lam ^ 2 * x * w ^ 2 / (w ^ 2 - wc ^ 2) := by
  field_simp
  ring

/-- The number of modes per unit volume and unit angular frequency, the nu-derivative of the mode count 2·(4π/3)·(nr·nu/cs)³/(2π)³, is nr³·nu²/(π²·cs³). -/
theorem mode_density_in_dielectric (nu nr cs : ℝ) (hnu : 0 < nu) (hnr : 0 < nr) (hcs : 0 < cs) :
    deriv (fun nu ↦ 2 * (4 * π / 3) * (nr * nu / cs) ^ 3 / (2 * π) ^ 3) nu = nr ^ 3 * nu ^ 2 / (π ^ 2 * cs ^ 3) := by
  have hder : HasDerivAt (fun nu ↦ 2 * (4 * π / 3) * (nr * nu / cs) ^ 3 / (2 * π) ^ 3) _ nu :=
    (((((hasDerivAt_id' _).const_mul nr).div_const cs).fun_pow 3).const_mul (2 * (4 * π / 3))).div_const ((2 * π) ^ 3)
  rw [hder.deriv]
  grind

end AnElectronCoupledToQuantisedLight
